import Mathlib

/-!
# Effective dopant diffusivity with self-interstitials generated by kick-out

A dopant enters a crystal layer and converts by the neutral kick-out reaction Aₛ + I ⇌ Aᵢ, in local equilibrium. The substitutional dopant Aₛ is immobile; the interstitial dopant Aᵢ and self-interstitials I diffuse quasi-steadily with constant diffusivities Dms and DIs. There are no other defects, the back face is closed, and the surface holds I at its equilibrium concentration C_I*.

Cs is the local substitutional concentration and C0s its fixed surface value. Ds is the dopant diffusivity when self-interstitials are at equilibrium, and aa = Ds/(DIs·C_I*), so Ds/aa = DIs·C_I*. The supersaturation ss is the self-interstitial concentration divided by C_I*. With depth x, the dopant flux is −Ds·∂(Cs·ss)/∂x = −De·∂Cs/∂x, defining the effective diffusivity De; the self-interstitial flux is −(Ds/aa)·∂ss/∂x. These fluxes sum to zero, giving ss = (1 + aa·C0s)/(1 + aa·Cs), which the theorems take as given. Concentrations and coefficients are positive.
-/

open Real

namespace EffectiveDopantDiffusivityWithSelfInterstitials

/-- For ss = (1 + aa·C0s)/(1 + aa·Cs), Ds·d(Cs·ss)/dCs = −(Ds/aa)·dss/dCs. The coefficients of −∂Cs/∂x in the dopant flux and in the self-interstitial flux are thus equal and opposite. -/
theorem dopant_and_interstitial_flux_coefficients_cancel (Cs C0s aa Ds : ℝ) (hCs : 0 < Cs) (hC0s : 0 < C0s) (haa : 0 < aa) (hDs : 0 < Ds) :
    Ds * deriv (fun Cs ↦ Cs * ((1 + aa * C0s) / (1 + aa * Cs))) Cs = (-(Ds / aa)) * deriv (fun Cs ↦ (1 + aa * C0s) / (1 + aa * Cs)) Cs := by
  have hder1 : HasDerivAt (fun Cs ↦ Cs * ((1 + aa * C0s) / (1 + aa * Cs))) _ Cs :=
    (hasDerivAt_id' _).fun_mul ((hasDerivAt_const _ (1 + aa * C0s)).fun_div (((hasDerivAt_id' _).const_mul aa).const_add 1) (by positivity))
  have hder2 : HasDerivAt (fun Cs ↦ (1 + aa * C0s) / (1 + aa * Cs)) _ Cs :=
    (hasDerivAt_const _ (1 + aa * C0s)).fun_div (((hasDerivAt_id' _).const_mul aa).const_add 1) (by positivity)
  rw [hder1.deriv, hder2.deriv]
  field_simp
  ring

/-- For ss = (1 + aa·C0s)/(1 + aa·Cs), the effective diffusivity Ds·d(Cs·ss)/dCs equals Ds·(1 + aa·C0s)/(1 + aa·Cs)². -/
theorem effective_diffusivity_closed_form (Cs C0s aa Ds De : ℝ) (hCs : 0 < Cs) (hC0s : 0 < C0s) (haa : 0 < aa) (hDs : 0 < Ds)
    (eDe : De = Ds * (1 + aa * C0s) / (1 + aa * Cs) ^ 2) :
    Ds * deriv (fun Cs ↦ Cs * ((1 + aa * C0s) / (1 + aa * Cs))) Cs = De := by
  subst eDe
  have hder : HasDerivAt (fun Cs ↦ Cs * ((1 + aa * C0s) / (1 + aa * Cs))) _ Cs :=
    (hasDerivAt_id' _).fun_mul ((hasDerivAt_const _ (1 + aa * C0s)).fun_div (((hasDerivAt_id' _).const_mul aa).const_add 1) (by positivity))
  rw [hder.deriv]
  field_simp
  ring

/-- The derivative of the supersaturation with respect to the substitutional concentration is dss/dCs = −aa·ss/(1 + aa·Cs). -/
theorem supersaturation_derivative_wrt_concentration (Cs C0s aa ss : ℝ) (hCs : 0 < Cs) (hC0s : 0 < C0s) (haa : 0 < aa)
    (ess : ss = (1 + aa * C0s) / (1 + aa * Cs)) :
    deriv (fun Cs ↦ (1 + aa * C0s) / (1 + aa * Cs)) Cs = (-aa) * ss / (1 + aa * Cs) := by
  subst ess
  have hder : HasDerivAt (fun Cs ↦ (1 + aa * C0s) / (1 + aa * Cs)) _ Cs :=
    (hasDerivAt_const _ (1 + aa * C0s)).fun_div (((hasDerivAt_id' _).const_mul aa).const_add 1) (by positivity)
  rw [hder.deriv]
  field_simp
  ring

/-- The effective diffusivity De = Ds·(1 + aa·C0s)/(1 + aa·Cs)² equals the supersaturation-enhanced diffusivity Ds·ss reduced by the fraction aa·Cs/(1 + aa·Cs). -/
theorem effective_diffusivity_as_enhancement_times_reduction (Cs C0s aa Ds De ss : ℝ) (hCs : 0 < Cs) (hC0s : 0 < C0s) (haa : 0 < aa) (hDs : 0 < Ds)
    (eDe : De = Ds * (1 + aa * C0s) / (1 + aa * Cs) ^ 2)
    (ess : ss = (1 + aa * C0s) / (1 + aa * Cs)) :
    De = Ds * ss * (1 - aa * Cs / (1 + aa * Cs)) := by
  subst ess eDe
  field_simp
  ring

/-- At the substitutional concentration (√(1 + aa·C0s) − 1)/aa, the effective diffusivity equals Ds, the diffusivity with self-interstitials at equilibrium. -/
theorem effective_diffusivity_eq_equilibrium_value_at_balance_concentration (C0s aa Ds : ℝ) (hC0s : 0 < C0s) (haa : 0 < aa) (hDs : 0 < Ds)
    (hne : (1 + aa * ((√(1 + aa * C0s) - 1) / aa)) ^ 2 ≠ 0) :
    Ds * (1 + aa * C0s) / (1 + aa * ((√(1 + aa * C0s) - 1) / aa)) ^ 2 = Ds := by
  grind

/-- At the surface, where Cs = C0s, the reciprocal of the effective diffusivity is the sum of a dopant term 1/Ds and a self-interstitial term C0s/(Ds/aa). -/
theorem reciprocal_surface_diffusivity_eq_sum (C0s aa Ds : ℝ) (hC0s : 0 < C0s) (haa : 0 < aa) (hDs : 0 < Ds) :
    1 / (Ds * (1 + aa * C0s) / (1 + aa * C0s) ^ 2) = 1 / Ds + C0s / (Ds / aa) := by
  field_simp

/-- With C_I* = Ds/(aa·DIs), the self-interstitial concentration C_I*·ss and the interstitial dopant concentration (Ds/Dms)·Cs·ss add up to (1 + aa·C0s)·C_I* + Ds·(1/Dms − 1/DIs)·Cs·ss. -/
theorem total_concentration_of_mobile_species (Cs C0s aa Ds Dms DIs ss : ℝ) (hCs : 0 < Cs) (hC0s : 0 < C0s) (haa : 0 < aa)
    (hDs : 0 < Ds) (hDms : 0 < Dms) (hDIs : 0 < DIs)
    (ess : ss = (1 + aa * C0s) / (1 + aa * Cs)) :
    Ds / (aa * DIs) * ss + Ds / Dms * Cs * ss = (1 + aa * C0s) * Ds / (aa * DIs) + Ds * (1 / Dms - 1 / DIs) * Cs * ss := by
  subst ess
  field_simp
  ring

end EffectiveDopantDiffusivityWithSelfInterstitials
